import Mathlib

/-!
# Phonon drag in the thermopower of aluminium: drag fraction and phonon rates

In an aluminium bar with a small temperature gradient and no current, phonons push the electrons and add to the thermopower S. The phonons form a Debye gas at temperatures T far below the Debye temperature. They relax by giving their full momentum to electrons or by losing momentum to the crystal through other channels. The drag fraction is the electron channel's share of the total relaxation rate.

The symbols change between theorems. In log_drag_fraction_deriv_debye_temperature, u is the Debye temperature and w = 5zeb/(4π⁴k_B), so that w·u³ is the drag fraction; z is the number of carriers per atom, e the elementary charge, k_B the Boltzmann constant and b the coefficient of T³ in −S. In rate_ratio_from_drag_fraction, u is the phonon relaxation rate to electrons and v the rate through the other channels. In rate_ratio_deriv_drag_fraction, u is the drag fraction.
-/

open Real

namespace PhononDragInTheThermopowerOf

/-- The logarithm of the drag fraction w·u³ has the derivative 3/u with respect to the Debye temperature u, with w held fixed. -/
theorem log_drag_fraction_deriv_debye_temperature (u w : ℝ) (hu : 0 < u) (hw : 0 < w) :
    deriv (fun u ↦ log (w * u ^ 3)) u = 3 / u := by
  have hder : HasDerivAt (fun u ↦ log (w * u ^ 3)) _ u :=
    (((hasDerivAt_id' _).fun_pow 3).const_mul w).log (by positivity)
  rw [hder.deriv]
  field_simp
  ring

/-- The reciprocal of the drag fraction u/(u + v), minus one, equals the ratio of the phonon relaxation rate through other channels to the rate to electrons. -/
theorem rate_ratio_from_drag_fraction (u v : ℝ) (hu : 0 < u) (hv : 0 < v) :
    1 / (u / (u + v)) - 1 = v / u := by
  field_simp
  ring

/-- The ratio of the phonon rates, written as 1/u − 1, has the derivative −1/u² with respect to the drag fraction u. -/
theorem rate_ratio_deriv_drag_fraction (u : ℝ) (hu : 0 < u) :
    deriv (fun u ↦ 1 / u - 1) u = (-1) / u ^ 2 := by
  have hder : HasDerivAt (fun u ↦ 1 / u - 1) _ u :=
    ((hasDerivAt_const _ 1).fun_div (hasDerivAt_id' _) (by positivity)).sub_const 1
  rw [hder.deriv]
  ring

end PhononDragInTheThermopowerOf
